import Mathlib

/-!
# Alloy disorder and conductivity in partly ordered FeCo

In a B2-ordered FeCo alloy, the sites of two equally large sublattices are occupied independently by Fe or Co. The Fe and Co site potentials differ by D, and p is the probability of Fe on a given site. The Fe fraction of the alloy is x, and the order parameter s is the difference between the Fe probabilities of the two sublattices, which are x + s/2 and x − s/2.

For the conductivity, x = 1/2 and u = s². The model takes the scattering rate as proportional to 1 − u and the effective carrier number n/m as proportional to 1 − a·u, where a is the carrier-loss coefficient. The conductivity is then its value in the disordered state (u = 0) times (1 − a·u)/(1 − u). For two independent spin channels, g1 and g2 are the disordered-state conductivities, and a1 and a2 the carrier-loss coefficients.
-/

open Real

namespace AlloyDisorderAndConductivityInPartly

/-- The potential of a site that holds Fe with probability p and Co otherwise has the variance D²p(1 − p). -/
theorem site_potential_variance (p D : ℝ) (hp : 0 < p) (hD : 0 < D) :
    p * (D - p * D) ^ 2 + (1 - p) * (p * D) ^ 2 = D ^ 2 * p * (1 - p) := by
  ring

/-- The occupation variance, Fe probability times Co probability, averages to x(1 − x) − s²/4 over the two sublattices. -/
theorem sublattice_average_of_occupation_variance (x s : ℝ) (hx : 0 < x) (hs : 0 < s) :
    ((x + s / 2) * (1 - x - s / 2) + (x - s / 2) * (1 - x + s / 2)) / 2 = x * (1 - x) - s ^ 2 / 4 := by
  ring

/-- The model's ratio of the conductivity to its disordered value is a linear function of 1/(1 − u), with intercept a and slope 1 − a. -/
theorem conductivity_ratio_linear_in_inverse_one_sub_u (u a : ℝ) (hu : 0 < u) (ha : 0 < a) (hne : 1 - u ≠ 0) :
    (1 - a * u) / (1 - u) = a + (1 - a) / (1 - u) := by
  field_simp
  ring

/-- The summed conductivity of two spin channels that each follow the model has the form of a single channel. Its disordered conductivity is g1 + g2, and its carrier-loss coefficient is the mean of a1 and a2 weighted by g1 and g2. -/
theorem two_channel_conductivity_has_single_channel_form (u a1 a2 g1 g2 : ℝ) (hu : 0 < u) (ha1 : 0 < a1) (ha2 : 0 < a2) (hg1 : 0 < g1)
    (hg2 : 0 < g2) (hne : 1 - u ≠ 0) :
    g1 * (1 - a1 * u) / (1 - u) + g2 * (1 - a2 * u) / (1 - u) = (g1 + g2) * (1 - (g1 * a1 + g2 * a2) / (g1 + g2) * u) / (1 - u) := by
  field_simp
  ring

end AlloyDisorderAndConductivityInPartly
